import Mathlib

/-!
# Optimum substrate temperature in InN growth

An InN film grows from active nitrogen, supplied at the rate A·exp(−a·β), and decomposes at the rate B·exp(−w·β). Here β = 1/(kT), with T the substrate temperature and k Boltzmann's constant. Both rates are film thickness per unit time, and the prefactors A and B do not depend on T. The activation energies are a for the supply and w for decomposition, with w > a; their difference w − a is called g, so w also appears as a + g. Supply minus decomposition is the nitrogen-limited growth rate. It has its maximum over β at β* = log(B·w/(A·a))/(w − a), which corresponds to a finite positive temperature if B·w > A·a. The displacement from the maximum is u = β − β*, positive on the cold side, and shape is the growth rate at u divided by its maximum value.
-/

open Real

namespace OptimumSubstrateTemperatureInInnGrowth

/-- The normalised growth rate at a displacement u to the cold side of the maximum, minus that at an equal displacement in β to the hot side, equals 2·(a·sinh((a + g)·u) − (a + g)·sinh(a·u))/g. -/
theorem cold_minus_hot_normalised_growth_rate (a g u shape : ℝ) (ha : 0 < a) (hg : 0 < g) (hu : 0 < u)
    (eshape : shape = ((a + g) * exp ((-a) * u) - a * exp ((-(a + g)) * u)) / g) :
    shape - ((a + g) * exp ((-a) * (-u)) - a * exp ((-(a + g)) * (-u))) / g = 2 * (a * sinh ((a + g) * u) - (a + g) * sinh (a * u)) / g := by
  subst eshape
  simp only [Real.sinh_eq, Real.cosh_eq, Real.tanh_eq_sinh_div_cosh]
  field_simp
  ring

/-- The derivative of β* with respect to the activation energy a of the nitrogen supply, at fixed A, B and w, is (β* − 1/a)/(w − a). -/
theorem deriv_optimum_beta_wrt_supply_activation_energy (a A B w : ℝ) (ha : 0 < a) (hA : 0 < A) (hB : 0 < B) (hw : 0 < w) (hne : w - a ≠ 0) :
    deriv (fun a ↦ log (B * w / (A * a)) / (w - a)) a = (log (B * w / (A * a)) / (w - a) - 1 / a) / (w - a) := by
  have hder : HasDerivAt (fun a ↦ log (B * w / (A * a)) / (w - a)) _ a :=
    (((hasDerivAt_const _ (B * w)).fun_div ((hasDerivAt_id' _).const_mul A) (by positivity)).log (by positivity)).fun_div ((hasDerivAt_id' _).const_sub w) hne
  rw [hder.deriv]
  field_simp
  ring

end OptimumSubstrateTemperatureInInnGrowth
